import Mathlib

/-!
# Impulsive release and spectator stripping in A + BC → AB + C

Three classical collinear atoms have masses mA, mB, mC (total Mt), velocities vA, vB, vC and centre-of-mass-frame kinetic energy Tcm. Reduced masses are muAB, muBC (bonds), muR (A–BC), muP (AB–C); gA, gC are mass fractions within AB, BC. The skew angle b has squared cosine c2 and squared sine s2.

Xs, ys are mass-weighted displacements of the AB–C separation and A–B length from where bonding switches; that of B–C is η = Xs·sin b − ys·cos b. On the repulsive ramp the potential is, up to a constant, w²(ys+a)²/2 + Er − fη (angular frequency w, initial mass-weighted stretch a, repulsive energy Er, force f). At time t after switching, Xr, yr are these coordinates on the ramp (from rest, a=0); yfree is ys after sudden release with coordinate velocities Xd, yd. J is an impulse, v the initial A–BC relative speed.
-/

open Real

namespace ImpulsiveReleaseAndSpectatorStrippingIn

/-- The kinetic energy in the centre-of-mass frame is the sum of the translational energy of A relative to BC, with reduced mass muR, and the kinetic energy of the B–C bond, with reduced mass muBC. -/
theorem kinetic_energy_in_reactant_coordinates (mA mB mC vA vB vC Mt Tcm gC muBC muR : ℝ) (hmA : 0 < mA) (hmB : 0 < mB) (hmC : 0 < mC)
    (eMt : Mt = mA + mB + mC)
    (eTcm : Tcm = (mA * vA ^ 2 + mB * vB ^ 2 + mC * vC ^ 2) / 2 - (mA * vA + mB * vB + mC * vC) ^ 2 / (2 * Mt))
    (egC : gC = mC / (mB + mC)) (emuBC : muBC = mB * mC / (mB + mC))
    (emuR : muR = mA * (mB + mC) / Mt) :
    Tcm = muR * (vB - vA + gC * (vC - vB)) ^ 2 / 2 + muBC * (vC - vB) ^ 2 / 2 := by
  subst emuR emuBC egC eTcm eMt
  field_simp
  ring

/-- The kinetic energy in the centre-of-mass frame is the sum of the translational energy of C relative to AB, with reduced mass muP, and the kinetic energy of the A–B bond, with reduced mass muAB. -/
theorem kinetic_energy_in_product_coordinates (mA mB mC vA vB vC Mt Tcm gA muAB muP : ℝ) (hmA : 0 < mA) (hmB : 0 < mB) (hmC : 0 < mC)
    (eMt : Mt = mA + mB + mC)
    (eTcm : Tcm = (mA * vA ^ 2 + mB * vB ^ 2 + mC * vC ^ 2) / 2 - (mA * vA + mB * vB + mC * vC) ^ 2 / (2 * Mt))
    (egA : gA = mA / (mA + mB)) (emuAB : muAB = mA * mB / (mA + mB))
    (emuP : muP = mC * (mA + mB) / Mt) :
    Tcm = muP * (vC - vB + gA * (vB - vA)) ^ 2 / 2 + muAB * (vB - vA) ^ 2 / 2 := by
  subst emuP emuAB egA eTcm eMt
  field_simp
  ring

/-- The mass expressions for the squared cosine and the squared sine of the skew angle add up to one. -/
theorem skew_angle_mass_ratios_sum_to_one (mA mB mC c2 Mt s2 : ℝ) (hmA : 0 < mA) (hmB : 0 < mB) (hmC : 0 < mC)
    (ec2 : c2 = mA * mC / ((mA + mB) * (mB + mC))) (eMt : Mt = mA + mB + mC)
    (es2 : s2 = mB * Mt / ((mA + mB) * (mB + mC))) :
    c2 + s2 = 1 := by
  subst es2 eMt ec2
  field_simp
  ring

/-- Inserting the free translation Xd·t and the harmonic vibration yfree into the mass-weighted B–C displacement η gives Xd·t·sin b + a(1 − cos wt)·cos b − (yd/w)·sin wt·cos b. -/
theorem bc_displacement_after_sudden_release (Xd yd w t a b yfree : ℝ) (hw : 0 < w) (ht : 0 < t) (ha : 0 < a) (hb : 0 < b)
    (eyfree : yfree = (-a) * (1 - cos (w * t)) + yd * sin (w * t) / w) :
    Xd * t * sin b - yfree * cos b = Xd * t * sin b + a * (1 - cos (w * t)) * cos b - yd * sin (w * t) * cos b / w := by
  subst eyfree
  ring

/-- When B and C have equal masses, the mass expression for the squared cosine of the skew angle reduces to mA/(2(mA + mB)). -/
theorem skew_cos_sq_for_homonuclear_reactant (mA mB : ℝ) (hmA : 0 < mA) (hmB : 0 < mB) :
    mA * mB / ((mA + mB) * (mB + mB)) = mA / (2 * (mA + mB)) := by
  field_simp
  ring

/-- On the ramp, the force along the product translation coordinate, minus the derivative of the potential with respect to Xs, is f·sin b. -/
theorem ramp_force_on_product_translation (Xs ys Er w f a b : ℝ) (hEr : 0 < Er) (hw : 0 < w) (hf : 0 < f) (ha : 0 < a) (hb : 0 < b) :
    -deriv (fun Xs ↦ w ^ 2 * (ys + a) ^ 2 / 2 + Er - f * (Xs * sin b - ys * cos b)) Xs = f * sin b := by
  have hder : HasDerivAt (fun Xs ↦ w ^ 2 * (ys + a) ^ 2 / 2 + Er - f * (Xs * sin b - ys * cos b)) _ Xs :=
    ((((hasDerivAt_id' _).mul_const (sin b)).sub_const (ys * cos b)).const_mul f).const_sub (w ^ 2 * (ys + a) ^ 2 / 2 + Er)
  rw [hder.deriv]
  ring

/-- On the ramp, the force along the A–B vibration coordinate, minus the derivative of the potential with respect to ys, is the harmonic restoring force −w²(ys + a) plus the compressing force −f·cos b. -/
theorem ramp_force_on_product_vibration (Xs ys Er w f a b : ℝ) (hEr : 0 < Er) (hw : 0 < w) (hf : 0 < f) (ha : 0 < a) (hb : 0 < b) :
    -deriv (fun ys ↦ w ^ 2 * (ys + a) ^ 2 / 2 + Er - f * (Xs * sin b - ys * cos b)) ys = (-w ^ 2) * (ys + a) - f * cos b := by
  have hder : HasDerivAt (fun ys ↦ w ^ 2 * (ys + a) ^ 2 / 2 + Er - f * (Xs * sin b - ys * cos b)) _ ys :=
    ((((((hasDerivAt_id' _).add_const a).fun_pow 2).const_mul (w ^ 2)).div_const 2).add_const Er).fun_sub ((((hasDerivAt_id' _).mul_const (cos b)).const_sub (Xs * sin b)).const_mul f)
  rw [hder.deriv]
  ring

/-- Along the trajectory Xr, yr, the work fη done by the repulsion up to time t equals f²/(2w²) times (wt)²·sin²b + 2(1 − cos wt)·cos²b. -/
theorem work_of_ramp_along_trajectory (w t f b Xr yr : ℝ) (hw : 0 < w) (ht : 0 < t) (hf : 0 < f) (hb : 0 < b)
    (eXr : Xr = f * sin b * t ^ 2 / 2) (eyr : yr = (-f) * cos b * (1 - cos (w * t)) / w ^ 2) :
    f * (Xr * sin b - yr * cos b) = f ^ 2 / (2 * w ^ 2) * ((w * t) ^ 2 * (sin b) ^ 2 + 2 * (1 - cos (w * t)) * (cos b) ^ 2) := by
  subst eyr eXr
  field_simp
  ring

/-- For opposite momenta of size J given to B and C at rest, the translational energy of the fragments AB and C divided by the kinetic energy given to B and C equals the squared sine of the skew angle. -/
theorem impulsive_translational_share_eq_skew_sin_sq (mA mB mC J Mt s2 : ℝ) (hmA : 0 < mA) (hmB : 0 < mB) (hmC : 0 < mC) (hJ : 0 < J)
    (eMt : Mt = mA + mB + mC) (es2 : s2 = mB * Mt / ((mA + mB) * (mB + mC))) :
    (J ^ 2 / (2 * (mA + mB)) + J ^ 2 / (2 * mC)) / (J ^ 2 / (2 * mB) + J ^ 2 / (2 * mC)) = s2 := by
  subst es2 eMt
  field_simp
  ring

/-- The ratio muBC/muP, which is the translational share of an impulsive release from rest, equals the squared sine of the skew angle. -/
theorem reduced_mass_ratio_eq_skew_sin_sq (mA mB mC muBC Mt muP s2 : ℝ) (hmA : 0 < mA) (hmB : 0 < mB) (hmC : 0 < mC)
    (emuBC : muBC = mB * mC / (mB + mC)) (eMt : Mt = mA + mB + mC)
    (emuP : muP = mC * (mA + mB) / Mt) (es2 : s2 = mB * Mt / ((mA + mB) * (mB + mC))) :
    muBC / muP = s2 := by
  subst es2 emuP eMt emuBC
  field_simp

/-- The ratio muAB·muBC/mB², which is the vibrational share of an impulsive release from rest, equals the squared cosine of the skew angle. -/
theorem impulsive_vibrational_share_eq_skew_cos_sq (mA mB mC c2 muAB muBC : ℝ) (hmA : 0 < mA) (hmB : 0 < mB) (hmC : 0 < mC)
    (ec2 : c2 = mA * mC / ((mA + mB) * (mB + mC))) (emuAB : muAB = mA * mB / (mA + mB))
    (emuBC : muBC = mB * mC / (mB + mC)) :
    muAB * muBC / mB ^ 2 = c2 := by
  subst emuBC emuAB ec2
  field_simp

/-- When the spectator C keeps its momentum of size p = mA·mC·v/Mt, the ratio of product translational energy to collision energy, p²/(muR·muP·v²), equals the squared cosine of the skew angle. -/
theorem stripping_translation_ratio_eq_skew_cos_sq (mA mB mC v Mt c2 muP muR : ℝ) (hmA : 0 < mA) (hmB : 0 < mB) (hmC : 0 < mC) (hv : 0 < v)
    (eMt : Mt = mA + mB + mC) (ec2 : c2 = mA * mC / ((mA + mB) * (mB + mC)))
    (emuP : muP = mC * (mA + mB) / Mt) (emuR : muR = mA * (mB + mC) / Mt) :
    (mA * mC * v / Mt) ^ 2 / (muR * muP * v ^ 2) = c2 := by
  subst emuR emuP ec2 eMt
  field_simp

end ImpulsiveReleaseAndSpectatorStrippingIn
